import Mathlib

/-!
# Landau free energy of a cell-doubling mode coupled to strain

A crystal doubles its cell below the temperature Tc through a zone-boundary mode of uniform amplitude Q. Write yy = Q² and tt = Tc − T. With one strain component e1, the excess free energy per volume is taken as

−aa·tt·yy/2 + b·yy²/4 + cc·yy³/6 + g1·yy·e1 + Cs·e1²/2.

Here aa, b and cc are constant Landau coefficients, g1 is the coupling of strain to Q², and Cs is the elastic stiffness. A stress st, positive in tension, adds −st·e1. Relaxing the strain at zero stress leaves the potential

Gy = −aa·tt·yy/2 + uu·yy²/4 + cc·yy³/6,

with uu = b − 2·g1²/Cs. The equilibrium value of Q² is ysol = (√(uu² + 4·aa·cc·tt) − uu)/(2·cc), the positive root of aa·tt = uu·yy + cc·yy². The theorems take aa, uu, cc, tt, yy and Cs positive wherever they occur.
-/

open Real

namespace LandauFreeEnergyOfACell

/-- The potential Gy, evaluated at the temperature-dependent equilibrium value of Q², has the derivative −aa·ysol/2 with respect to tt = Tc − T. -/
theorem equilibrium_free_energy_derivative_in_undercooling (aa uu cc tt ysol : ℝ) (haa : 0 < aa) (huu : 0 < uu) (hcc : 0 < cc) (htt : 0 < tt)
    (eysol : ysol = (√(uu ^ 2 + 4 * aa * cc * tt) - uu) / (2 * cc)) :
    deriv (fun tt ↦ (-aa) * tt * ((√(uu ^ 2 + 4 * aa * cc * tt) - uu) / (2 * cc)) / 2 + uu * ((√(uu ^ 2 + 4 * aa * cc * tt) - uu) / (2 * cc)) ^ 2 / 4 + cc * ((√(uu ^ 2 + 4 * aa * cc * tt) - uu) / (2 * cc)) ^ 3 / 6) tt = (-aa) * ysol / 2 := by
  subst eysol
  have hder : HasDerivAt (fun tt ↦ (-aa) * tt * ((√(uu ^ 2 + 4 * aa * cc * tt) - uu) / (2 * cc)) / 2 + uu * ((√(uu ^ 2 + 4 * aa * cc * tt) - uu) / (2 * cc)) ^ 2 / 4 + cc * ((√(uu ^ 2 + 4 * aa * cc * tt) - uu) / (2 * cc)) ^ 3 / 6) _ tt :=
    (((((hasDerivAt_id' _).const_mul (-aa)).fun_mul ((((((hasDerivAt_id' _).const_mul (4 * aa * cc)).const_add (uu ^ 2)).sqrt (by positivity)).sub_const uu).div_const (2 * cc))).div_const 2).fun_add (((((((((hasDerivAt_id' _).const_mul (4 * aa * cc)).const_add (uu ^ 2)).sqrt (by positivity)).sub_const uu).div_const (2 * cc)).fun_pow 2).const_mul uu).div_const 4)).fun_add (((((((((hasDerivAt_id' _).const_mul (4 * aa * cc)).const_add (uu ^ 2)).sqrt (by positivity)).sub_const uu).div_const (2 * cc)).fun_pow 3).const_mul cc).div_const 6)
  rw [hder.deriv]
  grind

/-- At fixed amplitude and stress, the sum of the coupling, elastic and stress terms has zero derivative with respect to the strain at e1 = (st − g1·yy)/Cs. -/
theorem strain_energy_stationary_at_relaxed_strain (yy Cs g1 st : ℝ) (hyy : 0 < yy) (hCs : 0 < Cs) :
    deriv (fun e1 ↦ g1 * yy * e1 + Cs * e1 ^ 2 / 2 - st * e1) ((st - g1 * yy) / Cs) + 1 = 1 := by
  have hder : HasDerivAt (fun e1 ↦ g1 * yy * e1 + Cs * e1 ^ 2 / 2 - st * e1) _ ((st - g1 * yy) / Cs) :=
    (((hasDerivAt_id' _).const_mul (g1 * yy)).fun_add ((((hasDerivAt_id' _).fun_pow 2).const_mul Cs).div_const 2)).fun_sub ((hasDerivAt_id' _).const_mul st)
  rw [hder.deriv]
  grind

/-- At the strain (st − g1·yy)/Cs, the coupling, elastic and stress terms add up to −st²/(2·Cs) − aa·κ·st·yy/2 − (2·g1²/Cs)·yy²/4, with κ = −2·g1/(aa·Cs). The second term has the form of a shift of Tc by κ·st, and the third that of a lowering of the quartic coefficient by 2·g1²/Cs. -/
theorem relaxed_strain_shifts_transition_temperature_and_quartic_coefficient (aa yy Cs g1 st : ℝ) (haa : 0 < aa) (hyy : 0 < yy) (hCs : 0 < Cs) :
    g1 * yy * ((st - g1 * yy) / Cs) + Cs * ((st - g1 * yy) / Cs) ^ 2 / 2 - st * ((st - g1 * yy) / Cs) = (-st ^ 2) / (2 * Cs) - aa * ((-2) * g1 / (aa * Cs)) * st * yy / 2 - 2 * (g1 ^ 2 / Cs) * yy ^ 2 / 4 := by
  field_simp
  ring

/-- For positive aa, uu, cc, tt and yy, the potential Gy equals (cc·yy/6)·(yy + 3·uu/(4·cc))² − (yy/2)·(aa·tt + 3·uu²/(16·cc)). -/
theorem landau_potential_completed_square (aa uu cc tt yy Gy : ℝ) (haa : 0 < aa) (huu : 0 < uu) (hcc : 0 < cc) (htt : 0 < tt)
    (hyy : 0 < yy) (eGy : Gy = (-aa) * tt * yy / 2 + uu * yy ^ 2 / 4 + cc * yy ^ 3 / 6) :
    Gy = cc * yy / 6 * (yy + 3 * uu / (4 * cc)) ^ 2 - yy / 2 * (aa * tt + 3 * uu ^ 2 / (16 * cc)) := by
  subst eGy
  field_simp
  ring

end LandauFreeEnergyOfACell
